import Mathlib

/-!
# Drift of neutral dielectric spheres towards a charged fibre

A long straight fibre of radius A carries the uniform charge L per length and lies across a creeping gas flow. A neutral dielectric sphere of radius s, at distance r from the fibre axis, is treated as an induced point dipole. The gas has the vacuum permittivity w, and B = (ε − 1)/(ε + 2) for a sphere of relative permittivity ε > 1. The fibre's field strength is field, and force is the radial force on the sphere, positive outwards, defined as −dW/dr with the dipole energy W = −2πwBs³·field². Without inertia, Stokes drag gives an inward drift speed (A/r)³, in units of its value extrapolated to the fibre surface. For the gas flow, g is the fibre volume fraction in Kuwabara's cell model, whose flow parameter is K = −(ln g)/2 − 3/4 + g − g²/4.
-/

open Real

namespace DriftOfNeutralDielectricSpheresTowards

/-- The radial force obtained from the energy of the induced dipole is −B s³L²/(πwr³). -/
theorem radial_force_from_dipole_energy (L s r w B force : ℝ) (hL : 0 < L) (hs : 0 < s) (hr : 0 < r) (hw : 0 < w) (hB : 0 < B)
    (eforce : force = deriv (fun r ↦ 2 * π * w * s ^ 3 * B * (L / (2 * π * w * r)) ^ 2) r) :
    force = (-B) * s ^ 3 * L ^ 2 / (π * w * r ^ 3) := by
  subst eforce
  have hder : HasDerivAt (fun r ↦ 2 * π * w * s ^ 3 * B * (L / (2 * π * w * r)) ^ 2) _ r :=
    (((hasDerivAt_const _ L).fun_div ((hasDerivAt_id' _).const_mul (2 * π * w)) (by positivity)).fun_pow 2).const_mul (2 * π * w * s ^ 3 * B)
  rw [hder.deriv]
  grind

/-- The induced dipole moment 4πws³B·field times the radial derivative of the fibre's field equals the force obtained from the dipole energy. -/
theorem dipole_force_eq_force_from_energy (L s r w B field force : ℝ) (hL : 0 < L) (hs : 0 < s) (hr : 0 < r) (hw : 0 < w)
    (hB : 0 < B) (efield : field = L / (2 * π * w * r))
    (eforce : force = deriv (fun r ↦ 2 * π * w * s ^ 3 * B * (L / (2 * π * w * r)) ^ 2) r) :
    4 * π * w * s ^ 3 * B * field * deriv (fun r ↦ L / (2 * π * w * r)) r = force := by
  subst eforce efield
  have hder1 : HasDerivAt (fun r ↦ L / (2 * π * w * r)) _ r :=
    (hasDerivAt_const _ L).fun_div ((hasDerivAt_id' _).const_mul (2 * π * w)) (by positivity)
  have hder2 : HasDerivAt (fun r ↦ 2 * π * w * s ^ 3 * B * (L / (2 * π * w * r)) ^ 2) _ r :=
    (((hasDerivAt_const _ L).fun_div ((hasDerivAt_id' _).const_mul (2 * π * w)) (by positivity)).fun_pow 2).const_mul (2 * π * w * s ^ 3 * B)
  rw [hder1.deriv, hder2.deriv]
  ring

/-- The derivative of the flow parameter K with respect to the fibre volume fraction g is −(1 − g)²/(2g). -/
theorem deriv_kuwabara_flow_parameter (g : ℝ) (hg : 0 < g) :
    deriv (fun g ↦ (-log g) / 2 - 3 / 4 + g - g ^ 2 / 4) g = (-(1 - g) ^ 2) / (2 * g) := by
  have hder : HasDerivAt (fun g ↦ (-log g) / 2 - 3 / 4 + g - g ^ 2 / 4) _ g :=
    (((((hasDerivAt_id' _).log (by positivity)).fun_neg.div_const 2).sub_const (3 / 4)).fun_add (hasDerivAt_id' _)).fun_sub (((hasDerivAt_id' _).fun_pow 2).div_const 4)
  rw [hder.deriv]
  field_simp
  ring

/-- The radial drift velocity −(A/r)³, in units of the drift speed at the fibre surface, has the divergence 2A³/r⁴ in cylindrical geometry. -/
theorem divergence_of_inward_drift (r A : ℝ) (hr : 0 < r) (hA : 0 < A) :
    deriv (fun r ↦ (-r) * (A / r) ^ 3) r / r = 2 * A ^ 3 / r ^ 4 := by
  have hder : HasDerivAt (fun r ↦ (-r) * (A / r) ^ 3) _ r :=
    (hasDerivAt_id' _).fun_neg.fun_mul (((hasDerivAt_const _ A).fun_div (hasDerivAt_id' _) (by positivity)).fun_pow 3)
  rw [hder.deriv]
  grind

end DriftOfNeutralDielectricSpheresTowards
